import Mathlib

/-!
# Pore impedance and apparent tortuosity with a resistive solid

A uniform cylindrical pore filled with electrolyte is closed at the current collector, and the solid around it has an evenly spread resistance. The response is linear. rho is the electronic resistance of the solid divided by the ionic resistance Rᵢ of the electrolyte, both over the full pore length L. v = L·√((r + s)/z), with r and s the ionic and electronic resistances per unit length and z the wall impedance times unit length; v is taken here as real and positive. The pore impedance is Z = Rᵢ·[rho/(1 + rho)·(1 + 2/(v sinh v)) + (1 + rho²)/(1 + rho)·coth v/v].

Two such electrodes with blocking pore walls form a symmetric cell. fB is the apparent tortuosity divided by the true one when 3/2 of the difference between the low- and high-frequency resistance intercepts is taken as the ionic resistance of one electrode.
-/

open Real

namespace PoreImpedanceAndApparentTortuosityWith

/-- With 1/(v sinh v) replaced by 1/v² − 1/6 and coth v/v by 1/v² + 1/3, the pore impedance divided by the ionic resistance is (1 + rho)/v² + (1 + rho)/3. -/
theorem pore_impedance_with_truncated_small_v_series (v rho : ℝ) (hv : 0 < v) (hrho : 0 < rho) :
    rho / (1 + rho) * (1 + 2 * (1 / v ^ 2 - 1 / 6)) + (1 + rho ^ 2) / (1 + rho) * (1 / v ^ 2 + 1 / 3) = (1 + rho) / v ^ 2 + (1 + rho) / 3 := by
  field_simp
  ring

/-- The low-frequency intercept's contribution 1 + rho, less the high-frequency intercept's contribution 3·rho/(1 + rho), equals the tortuosity ratio fB = (1 − rho + rho²)/(1 + rho). -/
theorem tortuosity_ratio_from_two_intercepts (rho fB : ℝ) (hrho : 0 < rho) (efB : fB = (1 - rho + rho ^ 2) / (1 + rho)) :
    1 + rho - 3 * rho / (1 + rho) = fB := by
  subst efB
  field_simp
  ring

/-- The apparent tortuosity differs from the true one by the fraction 1 − fB = (2·rho − rho²)/(1 + rho), counted positive when the apparent value is too small. -/
theorem relative_shortfall_of_apparent_tortuosity (rho fB : ℝ) (hrho : 0 < rho) (efB : fB = (1 - rho + rho ^ 2) / (1 + rho)) :
    1 - fB = (2 * rho - rho ^ 2) / (1 + rho) := by
  subst efB
  field_simp
  ring

end PoreImpedanceAndApparentTortuosityWith
